import Mathlib

/-!
# Pressure deflection of a prestressed membrane: reduced cubic law and local exponent

A homogeneous, isotropic, linearly elastic film, such as a nanotube pellicle, is fixed across an infinitely long rigid frame of width B. It has thickness T, tensile prestress S and plane-strain modulus M = E/(1 − ν²), where E is Young's modulus and ν is Poisson's ratio. For zero bending stiffness, small strains and small slopes, a uniform pressure difference p and the central deflection w are related by

p = 8·S·T·w/B² + 64·M·T·w³/(3·B⁴),

which is taken as a premise. The linear and cubic terms are equal at the crossover deflection w_c = B·√(3·S/(8·M)), where the pressure is p_c = 16·S·T·w_c/B². The reduced deflection is U = w/w_c. The local exponent of the response is d ln w/d ln p = p/(U·dp/dU). All of B, T, S, M and U are positive.
-/

open Real

namespace PressureDeflectionOfAPrestressedMembrane

/-- At the deflection w = U·w_c, the linear prestress term and the cubic stretching term of the pressure add up to p_c·(U + U³)/2. -/
theorem pressure_in_terms_of_reduced_deflection (B T S M U : ℝ) (hB : 0 < B) (hT : 0 < T) (hS : 0 < S) (hM : 0 < M) (hU : 0 < U) :
    8 * S * T * (U * B * √(3 * S / (8 * M))) / B ^ 2 + 64 * M * T * (U * B * √(3 * S / (8 * M))) ^ 3 / (3 * B ^ 4) = 16 * S * T * B * √(3 * S / (8 * M)) / B ^ 2 * (U + U ^ 3) / 2 := by
  grind

/-- For the reduced pressure U + U³ with U > 0, the local exponent, written as (U + U³)/(U·d(U + U³)/dU) with nonzero denominator, equals (1 + U²)/(1 + 3·U²). -/
theorem local_exponent_of_reduced_cubic_law (U : ℝ) (hU : 0 < U) (hne : U * deriv (fun U ↦ U + U ^ 3) U ≠ 0) :
    (U + U ^ 3) / (U * deriv (fun U ↦ U + U ^ 3) U) = (1 + U ^ 2) / (1 + 3 * U ^ 2) := by
  have hder : HasDerivAt (fun U ↦ U + U ^ 3) _ U :=
    (hasDerivAt_id' _).fun_add ((hasDerivAt_id' _).fun_pow 3)
  rw [hder.deriv]
  field_simp
  ring

end PressureDeflectionOfAPrestressedMembrane
